import Mathlib

/-!
# Donor–acceptor pairs: configuration energies, lattice distances and site density per unit energy

An electron passes from a donor to an acceptor at distance R, both point charges in a dielectric of constant εs. The donor level eD (band gap minus donor binding energy) and acceptor level eA are measured from the valence-band top. The Coulomb energy magnitude is u = Cs/R, with Cs = e²/(4πε₀εs). With occupations nD and nA, a configuration has energy eD·nD + eA·nA − u(1 − nD)nA. Neglecting transfer coupling, u is also the photon energy above its limit for infinite separation.

The lattice is zinc blende or diamond, with cube edge aa and 8/aa³ sites per volume. With the donor at the origin, sites of the opposite sublattice lie at (aa/4)(2·n1 + 1, 2·n2 + 1, 2·n3 + 1), for integers n1, n2, n3 with even sum. For distant pairs, the mean density replaces discrete sites. The theorems take all variables as positive reals.
-/

open Real

namespace DonorAcceptorPairsConfigurationEnergiesLattice

/-- The energy of the neutral pair (electron on the donor) minus that of the ionised pair (electron on the acceptor) is eD − eA + u. -/
theorem neutral_minus_ionised_pair_energy (u eD eA : ℝ) (hu : 0 < u) (heD : 0 < eD) (heA : 0 < eA) :
    eD * 1 + eA * 0 - u * (1 - 1) * 0 - (eD * 0 + eA * 1 - u * (1 - 0) * 1) = eD - eA + u := by
  ring

/-- The expression (2·n1 + 1)² + (2·n2 + 1)² + (2·n3 + 1)², the squared distance to an opposite-sublattice site in units of (aa/4)², equals 8m − 5, where m = n1(n1 + 1)/2 + n2(n2 + 1)/2 + n3(n3 + 1)/2 + 1. -/
theorem opposite_sublattice_squared_distance_identity (n1 n2 n3 : ℝ) (hn1 : 0 < n1) (hn2 : 0 < n2) (hn3 : 0 < n3) :
    (2 * n1 + 1) ^ 2 + (2 * n2 + 1) ^ 2 + (2 * n3 + 1) ^ 2 = 8 * (n1 * (n1 + 1) / 2 + n2 * (n2 + 1) / 2 + n3 * (n3 + 1) / 2 + 1) - 5 := by
  ring

/-- The mean number of sites within the radius R = Cs/u is (32π/3)(Cs/(u·aa))³. Minus its derivative with respect to u equals 32π·Cs³/(aa³·u⁴). -/
theorem neg_energy_derivative_of_enclosed_site_count (u Cs aa : ℝ) (hu : 0 < u) (hCs : 0 < Cs) (haa : 0 < aa) :
    -deriv (fun u ↦ 32 * π / 3 * (Cs / (u * aa)) ^ 3) u = 32 * π * Cs ^ 3 / (aa ^ 3 * u ^ 4) := by
  have hder : HasDerivAt (fun u ↦ 32 * π / 3 * (Cs / (u * aa)) ^ 3) _ u :=
    (((hasDerivAt_const _ Cs).fun_div ((hasDerivAt_id' _).mul_const aa) (by positivity)).fun_pow 3).const_mul (32 * π / 3)
  rw [hder.deriv]
  grind

/-- At R = Cs/u, the mean number of sites per unit radius, 32πR²/aa³, multiplied by the factor R²/Cs that converts from radius to energy, equals 32π·Cs³/(aa³·u⁴). -/
theorem radial_site_density_times_jacobian_eq_inverse_fourth_power (u Cs aa : ℝ) (hu : 0 < u) (hCs : 0 < Cs) (haa : 0 < aa) :
    32 * π * (Cs / u) ^ 2 / aa ^ 3 * ((Cs / u) ^ 2 / Cs) = 32 * π * Cs ^ 3 / (aa ^ 3 * u ^ 4) := by
  field_simp

end DonorAcceptorPairsConfigurationEnergiesLattice
